import Mathlib

/-!
# Laser heating of a crystal with falling thermal conductivity

A laser steadily heats the surface of a crystal that fills a half-space. Heat enters only at the irradiated surface, and far away the absolute temperature is tk + dd. The thermal conductivity at temperature T is kk·dd/(T − tk), where tk is a fit parameter and kk is the conductivity at the far temperature. The absorbed power is pw.

For a point source on the surface, Ts is the temperature at distance rr from the source. For a Gaussian beam, Tq is the temperature at the spot centre, and cc is the temperature rise there per unit absorbed power that a constant conductivity kk would give. The local growth rate of a deposit is proportional to exp(−ea/T), where ea is the activation energy divided by the Boltzmann constant.
-/

open Real

namespace LaserHeatingOfACrystalWith

/-- For the temperature field Ts of a point source, the heat conducted outward per unit time through a hemisphere of radius rr equals the absorbed power pw. -/
theorem hemisphere_heat_flow_eq_source_power (tk dd rr pw kk Ts : ℝ) (htk : 0 < tk) (hdd : 0 < dd) (hrr : 0 < rr) (hpw : 0 < pw)
    (hkk : 0 < kk) (hne : Ts - tk ≠ 0)
    (eTs : Ts = tk + dd * exp (pw / (2 * π * kk * rr * dd))) :
    (-2) * π * rr ^ 2 * (kk * dd / (Ts - tk)) * deriv (fun rr ↦ tk + dd * exp (pw / (2 * π * kk * rr * dd))) rr = pw := by
  subst eTs
  have hder : HasDerivAt (fun rr ↦ tk + dd * exp (pw / (2 * π * kk * rr * dd))) _ rr :=
    (((hasDerivAt_const _ pw).fun_div (((hasDerivAt_id' _).const_mul (2 * π * kk)).mul_const dd) (by positivity)).exp.const_mul dd).const_add tk
  rw [hder.deriv]
  field_simp
  ring

/-- At the spot centre, the derivative of the Arrhenius exponent −ea/T with respect to the absorbed power, multiplied by that power, equals ea·cc·pw·exp(cc·pw/dd)/Tq². -/
theorem arrhenius_exponent_sensitivity_to_power (tk dd pw ea cc Tq : ℝ) (htk : 0 < tk) (hdd : 0 < dd) (hpw : 0 < pw) (hea : 0 < ea)
    (hcc : 0 < cc) (eTq : Tq = tk + dd * exp (cc * pw / dd)) :
    pw * deriv (fun pw ↦ (-ea) / (tk + dd * exp (cc * pw / dd))) pw = ea * cc * pw * exp (cc * pw / dd) / Tq ^ 2 := by
  subst eTq
  have hder : HasDerivAt (fun pw ↦ (-ea) / (tk + dd * exp (cc * pw / dd))) _ pw :=
    (hasDerivAt_const _ (-ea)).fun_div (((((hasDerivAt_id' _).const_mul cc).div_const dd).exp.const_mul dd).const_add tk) (by positivity)
  rw [hder.deriv]
  field_simp
  ring

end LaserHeatingOfACrystalWith
